import Mathlib

/-!
# Silicon Deposition from Silane: Surface Kinetics and Film Diffusion

Silane in hydrogen deposits silicon by SiH₄ ⇌ Si + 2 H₂. The gas is ideal and isothermal; silane reaches the surface by steady diffusion through a plane film without gas reactions. The surface rate is first order in silane forward and second order in hydrogen in reverse.

kk is the forward surface rate constant and hh the diffusion coefficient divided by the film thickness, both velocities. pH is the hydrogen pressure at the surface, KK the equilibrium constant, p00 the standard pressure and RT the gas constant times temperature. J0 is the silane consumed per area and time, cD the total gas concentration times the diffusion coefficient, y the distance from the surface and X the silane mole fraction there. x1 is the silane mole fraction at the surface in the diffusion profile, but that of the bulk gas in the equilibrium-pressure theorem.
-/

open Real

namespace SiliconDepositionFromSilaneSurfaceKinetics

/-- The forward rate law evaluated at the equilibrium silane pressure pH²/(KK·p00) equals a rate second order in the hydrogen concentration pH/RT, with rate constant kk·RT/(KK·p00). -/
theorem reverse_rate_from_equilibrium_pressure (kk pH KK p00 RT : ℝ) (hkk : 0 < kk) (hpH : 0 < pH) (hKK : 0 < KK) (hp00 : 0 < p00)
    (hRT : 0 < RT) :
    kk * (pH ^ 2 / (KK * p00)) / RT = kk * RT / (KK * p00) * (pH / RT) ^ 2 := by
  field_simp

/-- For the mole fraction profile X = (1 + x1)·exp(J0·y/cD) − 1, the silane carried by the total flux −J0 + 2·J0 and the silane diffusing along the gradient add up to the flux −J0, counted positive away from the surface. -/
theorem exponential_profile_satisfies_fick_law (J0 cD y x1 X : ℝ) (hJ0 : 0 < J0) (hcD : 0 < cD) (hy : 0 < y) (hx1 : 0 < x1)
    (eX : X = (1 + x1) * exp (J0 * y / cD) - 1) :
    X * ((-J0) + 2 * J0) - cD * deriv (fun y ↦ (1 + x1) * exp (J0 * y / cD) - 1) y = -J0 := by
  subst eX
  have hder : HasDerivAt (fun y ↦ (1 + x1) * exp (J0 * y / cD) - 1) _ y :=
    ((((hasDerivAt_id' _).const_mul J0).div_const cD).exp.const_mul (1 + x1)).sub_const 1
  rw [hder.deriv]
  field_simp
  ring

/-- The logarithmic sensitivity of the series coefficient hh·kk/(hh + kk) to the surface rate constant kk, at fixed hh, is hh/(hh + kk). -/
theorem log_sensitivity_to_surface_rate_constant (hh kk : ℝ) (hhh : 0 < hh) (hkk : 0 < kk) :
    kk * deriv (fun kk ↦ log (hh * kk / (hh + kk))) kk = hh / (hh + kk) := by
  have hder : HasDerivAt (fun kk ↦ log (hh * kk / (hh + kk))) _ kk :=
    (((hasDerivAt_id' _).const_mul hh).fun_div ((hasDerivAt_id' _).const_add hh) (by positivity)).log (by positivity)
  rw [hder.deriv]
  field_simp
  ring

/-- If the equilibrium silane pressure grows by the factor 1/(1 − x1)², its relative rise is x1·(2 − x1)/(1 − x1)². -/
theorem relative_rise_of_equilibrium_silane_pressure (x1 : ℝ) (hx1 : 0 < x1) (hne : (1 - x1) ^ 2 ≠ 0) :
    1 / (1 - x1) ^ 2 - 1 = x1 * (2 - x1) / (1 - x1) ^ 2 := by
  grind

end SiliconDepositionFromSilaneSurfaceKinetics
